import Mathlib

/-!
# Derivative of a distributed amplifier's gain factor with respect to the number of stages

A distributed amplifier consists of identical linear, unilateral transistors whose gates tap an input line and whose drains feed an output line. Both lines are uniform, matched at both ends, and have equal phase shifts per section. The frequency is fixed, and the sections do not depend on the number of stages.

Here x > 0 is the number of stages, treated as a real variable, and ag > 0 and ad > 0 are the attenuations of the gate line and the drain line in nepers per section. The transducer power gain is a constant times S(x)². For unequal attenuations the gain factor is S(x) = (exp(−x·ad) − exp(−x·ag)) / (2·sinh((ag − ad)/2)). When both lines have the same attenuation a > 0, it is S(x) = x·exp(−x·a). These expressions are taken as given, and derivatives are with respect to x at fixed attenuations.
-/

open Real

namespace DerivativeOfADistributedAmplifierS

/-- For unequal gate-line and drain-line attenuations, the derivative of the gain factor S with respect to the number of stages x is (ag·exp(−x·ag) − ad·exp(−x·ad)) / (2·sinh((ag − ad)/2)). -/
theorem gain_factor_deriv_of_unequal_attenuations (ag ad x : ℝ) (hag : 0 < ag) (had : 0 < ad) (hx : 0 < x)
    (hne : 2 * sinh ((ag - ad) / 2) ≠ 0) :
    deriv (fun x ↦ (exp ((-x) * ad) - exp ((-x) * ag)) / (2 * sinh ((ag - ad) / 2))) x = (ag * exp ((-x) * ag) - ad * exp ((-x) * ad)) / (2 * sinh ((ag - ad) / 2)) := by
  have hder : HasDerivAt (fun x ↦ (exp ((-x) * ad) - exp ((-x) * ag)) / (2 * sinh ((ag - ad) / 2))) _ x :=
    (((hasDerivAt_id' _).fun_neg.mul_const ad).exp.fun_sub ((hasDerivAt_id' _).fun_neg.mul_const ag).exp).div_const (2 * sinh ((ag - ad) / 2))
  rw [hder.deriv]
  ring

/-- When both lines have the same attenuation a per section, the derivative of the gain factor x·exp(−x·a) with respect to the number of stages x is (1 − x·a)·exp(−x·a). -/
theorem gain_factor_deriv_of_equal_attenuations (x a : ℝ) (hx : 0 < x) (ha : 0 < a) :
    deriv (fun x ↦ x * exp ((-x) * a)) x = (1 - x * a) * exp ((-x) * a) := by
  have hder : HasDerivAt (fun x ↦ x * exp ((-x) * a)) _ x :=
    (hasDerivAt_id' _).fun_mul ((hasDerivAt_id' _).fun_neg.mul_const a).exp
  rw [hder.deriv]
  ring

end DerivativeOfADistributedAmplifierS
